import Mathlib

/-!
# Laser reflectance of a film with changing thickness

A monochromatic plane wave, s- or p-polarised, falls from an ambient of index 1 onto a uniform, transparent film with flat, parallel faces on a substrate half-space. The film thickness changes at a constant rate, and the reflectance is that of a stationary film of the instantaneous thickness.

ya and yb are the ratios of tangential magnetic to tangential electric field, in units of √(ε₀/μ₀), for a forward wave in the ambient and in the film. For the tangential electric field, a is the reflection coefficient from ambient to film, and rho is the modulus of the one from film to substrate. u is the cosine of the sum of the round-trip phase in the film and the phase of the film–substrate coefficient.

L is the vacuum wavelength, w the angle of incidence in the ambient, measured from the normal, T the period of the reflectance in time, and 1 + v the film index. The magnitude of the thickness rate is L/(2T√((1 + v)² − sin² w)).
-/

open Real

namespace LaserReflectanceOfAFilmWith

/-- The product of the transmission coefficients from ambient to film and from film to ambient equals one minus the square of the ambient–film reflection coefficient. -/
theorem transmission_product_eq_one_sub_reflection_sq (ya yb : ℝ) (hya : 0 < ya) (hyb : 0 < yb) :
    2 * ya / (ya + yb) * (2 * yb / (ya + yb)) = 1 - ((ya - yb) / (ya + yb)) ^ 2 := by
  field_simp
  ring

/-- The derivative of the film reflectance with respect to the phase cosine u is 2·a·rho·(1 − a²)(1 − rho²) divided by the square of the reflectance's denominator. -/
theorem deriv_reflectance_wrt_phase_cosine (a rho u : ℝ) (hne : 1 + a ^ 2 * rho ^ 2 + 2 * a * rho * u ≠ 0)
    (hne1 : (1 + a ^ 2 * rho ^ 2 + 2 * a * rho * u) ^ 2 ≠ 0) :
    deriv (fun u ↦ (a ^ 2 + rho ^ 2 + 2 * a * rho * u) / (1 + a ^ 2 * rho ^ 2 + 2 * a * rho * u)) u = 2 * a * rho * (1 - a ^ 2) * (1 - rho ^ 2) / (1 + a ^ 2 * rho ^ 2 + 2 * a * rho * u) ^ 2 := by
  have hder : HasDerivAt (fun u ↦ (a ^ 2 + rho ^ 2 + 2 * a * rho * u) / (1 + a ^ 2 * rho ^ 2 + 2 * a * rho * u)) _ u :=
    (((hasDerivAt_id' _).const_mul (2 * a * rho)).const_add (a ^ 2 + rho ^ 2)).fun_div (((hasDerivAt_id' _).const_mul (2 * a * rho)).const_add (1 + a ^ 2 * rho ^ 2)) hne
  rw [hder.deriv]
  ring

/-- At fixed wavelength, period and angle of incidence, the derivative of the logarithm of the magnitude of the thickness rate with respect to v, the excess of the film index over 1, is −(1 + v)/((1 + v)² − sin² w). -/
theorem deriv_log_rate_magnitude_wrt_index_excess (v T L w : ℝ) (hv : 0 < v) (hT : 0 < T) (hL : 0 < L)
    (hne : 2 * T * √((1 + v) ^ 2 - (sin w) ^ 2) ≠ 0) (hne1 : (1 + v) ^ 2 - (sin w) ^ 2 ≠ 0) :
    deriv (fun v ↦ log (L / (2 * T * √((1 + v) ^ 2 - (sin w) ^ 2)))) v = (-(1 + v)) / ((1 + v) ^ 2 - (sin w) ^ 2) := by
  have hder : HasDerivAt (fun v ↦ log (L / (2 * T * √((1 + v) ^ 2 - (sin w) ^ 2)))) _ v :=
    ((hasDerivAt_const _ L).fun_div ((((((hasDerivAt_id' _).const_add 1).fun_pow 2).sub_const ((sin w) ^ 2)).sqrt hne1).const_mul (2 * T)) hne).log (by positivity)
  rw [hder.deriv]
  grind

end LaserReflectanceOfAFilmWith
